import Mathlib

/-!
# Solute atmosphere of an edge dislocation

An edge dislocation lies in an isotropic crystal whose solute redistributes at uniform diffusion potential, in a linearised small-strain model. Gs is the shear modulus, Es Young's modulus and nu Poisson's ratio, all at fixed composition; only in elastic_energy_deriv_composition is Gs the bulk modulus. There, ee is the trace of the total strain and dd the change of solute fraction. eta is the linear stress-free strain per unit solute fraction, and chi the inverse second derivative of the stress-free energy density with respect to solute fraction. The coupling number chi·eta²·Es is written qs or q, and nst is Poisson's ratio with solute exchange. At a fixed point, the atmosphere's amplitude is proportional to q/(1 − nu + 2q) if only chi varies, and to eta/(1 − nu + 2q) if only eta > 0 varies. The dislocation's logarithmic energy prefactor is proportional to (1 + q)/(1 − nu + 2q) at fixed shear modulus and Burgers vector.
-/

open Real

namespace SoluteAtmosphereOfAnEdgeDislocation

/-- At fixed total strain, the derivative of the volumetric elastic energy density with respect to the change of solute fraction is −eta times the stress trace 3·Gs·(ee − 3·eta·dd). -/
theorem elastic_energy_deriv_composition (Gs eta dd ee : ℝ) (hGs : 0 < Gs) (heta : 0 < eta) :
    deriv (fun dd ↦ Gs * (ee - 3 * eta * dd) ^ 2 / 2) dd = (-eta) * 3 * Gs * (ee - 3 * eta * dd) := by
  have hder : HasDerivAt (fun dd ↦ Gs * (ee - 3 * eta * dd) ^ 2 / 2) _ dd :=
    (((((hasDerivAt_id' _).const_mul (3 * eta)).const_sub ee).fun_pow 2).const_mul Gs).div_const 2
  rw [hder.deriv]
  ring

/-- Poisson's ratio at fixed composition exceeds the one with solute exchange by qs(1 + nu)/(1 + qs). -/
theorem poisson_ratio_drop_by_solute_exchange (Gs eta chi nu Es qs nst : ℝ) (hGs : 0 < Gs) (heta : 0 < eta) (hchi : 0 < chi)
    (hnu : 0 < nu) (eEs : Es = 2 * Gs * (1 + nu)) (eqs : qs = chi * eta ^ 2 * Es)
    (enst : nst = (nu - qs) / (1 + qs)) :
    nu - nst = qs * (1 + nu) / (1 + qs) := by
  subst enst eqs eEs
  field_simp
  ring

/-- The logarithmic derivative of the amplitude factor q/(1 − nu + 2q) with respect to ln q, at fixed nu, is (1 − nu)/(1 − nu + 2q). -/
theorem atmosphere_log_slope_in_coupling (q nu : ℝ) (hq : 0 < q) (hnu : 0 < nu) (hne : 1 - nu + 2 * q ≠ 0) :
    q * deriv (fun q ↦ log (q / (1 - nu + 2 * q))) q = (1 - nu) / (1 - nu + 2 * q) := by
  have hder : HasDerivAt (fun q ↦ log (q / (1 - nu + 2 * q))) _ q :=
    ((hasDerivAt_id' _).fun_div (((hasDerivAt_id' _).const_mul 2).const_add (1 - nu)) hne).log (by positivity)
  rw [hder.deriv]
  field_simp
  ring

/-- The factor (1 + q)/(1 − nu + 2q) of the energy prefactor equals half the sum of 1 and (1 + nu)/(1 − nu + 2q). -/
theorem energy_prefactor_factor_split (q nu : ℝ) (hq : 0 < q) (hnu : 0 < nu) (hne : 1 - nu + 2 * q ≠ 0) :
    (1 + q) / (1 - nu + 2 * q) = (1 + (1 + nu) / (1 - nu + 2 * q)) / 2 := by
  grind

/-- The logarithmic derivative of the atmosphere's amplitude with respect to ln eta, at fixed chi and elastic moduli, is (1 − nu − 2qs)/(1 − nu + 2qs). -/
theorem atmosphere_log_slope_in_misfit (Gs eta chi nu Es qs : ℝ) (hGs : 0 < Gs) (heta : 0 < eta) (hchi : 0 < chi) (hnu : 0 < nu)
    (hne : 1 - nu + 2 * (chi * eta ^ 2 * (2 * Gs * (1 + nu))) ≠ 0)
    (hne1 : 1 - nu + 2 * qs ≠ 0) (eEs : Es = 2 * Gs * (1 + nu))
    (eqs : qs = chi * eta ^ 2 * Es) :
    eta * deriv (fun eta ↦ log (eta / (1 - nu + 2 * (chi * eta ^ 2 * (2 * Gs * (1 + nu)))))) eta = (1 - nu - 2 * qs) / (1 - nu + 2 * qs) := by
  subst eqs eEs
  have hder : HasDerivAt (fun eta ↦ log (eta / (1 - nu + 2 * (chi * eta ^ 2 * (2 * Gs * (1 + nu)))))) _ eta :=
    ((hasDerivAt_id' _).fun_div ((((((hasDerivAt_id' _).fun_pow 2).const_mul chi).mul_const (2 * Gs * (1 + nu))).const_mul 2).const_add (1 - nu)) hne).log (by positivity)
  rw [hder.deriv]
  field_simp
  ring

end SoluteAtmosphereOfAnEdgeDislocation
